import Mathlib

/-!
# Oxide skins on a silicon beam: second moment of area and temperature coefficient of frequency

A slender Euler–Bernoulli beam has a silicon core of thickness h (along the motion) and width b, with bonded oxide skins of thickness t. Its flexural frequency is f ∝ √(D/μ)/L², with rigidity D, mass per length μ and length L.

With skins on the two faces normal to the motion, u = t/h. With all four long faces coated, u instead means 2t/h, and y = b/h.

At temperature offset th, both layers expand with one coefficient al, so all lengths scale by ℓ = 1 + al·th at constant mass. The coefficient aa is the rigidity-weighted mean of the temperature coefficients of the two Young's moduli. With moduli linear in th, D ∝ ℓ⁴(1 + aa·th), μ ∝ 1/ℓ and L² ∝ ℓ², so ln[f(th)/f(0)] = ln[ℓ⁴(1 + aa·th)ℓ]/2 − 2 ln ℓ.
-/

open Real

namespace OxideSkinsOnASiliconBeam

/-- Skins of relative thickness u = t/h on two faces add the fraction (1 + 2u)³ − 1 = 6u + 12u² + 8u³ to the core's second moment of area. -/
theorem second_moment_fraction_added_by_two_skins (u : ℝ) (hu : 0 < u) :
    (1 + 2 * u) ^ 3 - 1 = 6 * u + 12 * u ^ 2 + 8 * u ^ 3 := by
  ring

/-- With four faces coated, the second moment of the cross-section divided by that of the core is (1 + u)³(1 + u/y), where u = 2t/h. Its derivative with respect to u at u = 0 is 3 + 1/y. -/
theorem initial_slope_of_second_moment_ratio_four_faces (y : ℝ) (hy : 0 < y) :
    deriv (fun u ↦ (1 + u) ^ 3 * (1 + u / y)) 0 = 3 + 1 / y := by
  have hder : HasDerivAt (fun u ↦ (1 + u) ^ 3 * (1 + u / y)) _ 0 :=
    (((hasDerivAt_id' _).const_add 1).fun_pow 3).fun_mul (((hasDerivAt_id' _).div_const y).const_add 1)
  rw [hder.deriv]
  ring

/-- For positive aa and al, the temperature coefficient of frequency of the freely expanding beam, the derivative of ln[f(th)/f(0)] with respect to th at th = 0, is (aa + al)/2. -/
theorem frequency_temperature_coefficient_with_expansion (aa al : ℝ) (haa : 0 < aa) (hal : 0 < al) :
    deriv (fun th ↦ log ((1 + al * th) ^ 4 * (1 + aa * th) * (1 + al * th)) / 2 - 2 * log (1 + al * th)) 0 = (aa + al) / 2 := by
  have hder : HasDerivAt (fun th ↦ log ((1 + al * th) ^ 4 * (1 + aa * th) * (1 + al * th)) / 2 - 2 * log (1 + al * th)) _ 0 :=
    ((((((((hasDerivAt_id' _).const_mul al).const_add 1).fun_pow 4).fun_mul (((hasDerivAt_id' _).const_mul aa).const_add 1)).fun_mul (((hasDerivAt_id' _).const_mul al).const_add 1)).log (by positivity)).div_const 2).fun_sub (((((hasDerivAt_id' _).const_mul al).const_add 1).log (by positivity)).const_mul 2)
  rw [hder.deriv]
  ring

end OxideSkinsOnASiliconBeam
